import Mathlib

/-!
# Drain disturb in a NOR flash column: field drop and characteristic time

A floating-gate cell holding electrons loses some of them to the drain while other cells on its bit line are programmed. The control gate, source and body are at 0 V, and the drain voltage v is the same in every pulse. The tunnelling current density is a·F²·exp(−b/F), with oxide field F and constants a and b. The tunnelling area is s, the oxide thickness d, and the total capacitance of the floating gate cc. No other current reaches the floating gate.

The field is f0 at the start and Fx after the bit line has been high for a total time x. The characteristic time is τ = cc·d·exp(b/f0)/(s·a·b). In terms of the drain voltage, f0 = (g1·v + q)/d, where g1 is 1 minus the drain's share of cc, and q is minus the initial floating-gate charge divided by cc.
-/

open Real

namespace DrainDisturbInANorFlash

/-- The time derivative of the drop in oxide field since the start, multiplied by the disturb time x, equals Fx²/b times x/(x + τ). -/
theorem time_mul_deriv_field_drop (b f0 s a cc d x Fx : ℝ) (hb : 0 < b) (hf0 : 0 < f0) (hs : 0 < s) (ha : 0 < a)
    (hcc : 0 < cc) (hd : 0 < d) (hx : 0 < x)
    (hne : log (exp (b / f0) + s * a * b * x / (cc * d)) ≠ 0)
    (eFx : Fx = b / log (exp (b / f0) + s * a * b * x / (cc * d))) :
    x * deriv (fun x ↦ f0 - b / log (exp (b / f0) + s * a * b * x / (cc * d))) x = Fx ^ 2 / b * x / (x + cc * d * exp (b / f0) / (s * a * b)) := by
  subst eFx
  have hder : HasDerivAt (fun x ↦ f0 - b / log (exp (b / f0) + s * a * b * x / (cc * d))) _ x :=
    ((hasDerivAt_const _ b).fun_div (((((hasDerivAt_id' _).const_mul (s * a * b)).div_const (cc * d)).const_add (exp (b / f0))).log (by positivity)) hne).const_sub f0
  rw [hder.deriv]
  field_simp
  ring

/-- At fixed initial charge, the derivative of ln τ with respect to the drain voltage v is −b·g1·d/(g1·v + q)². -/
theorem deriv_log_characteristic_time_wrt_drain_voltage (b s a cc d v q g1 : ℝ) (hb : 0 < b) (hs : 0 < s) (ha : 0 < a) (hcc : 0 < cc)
    (hd : 0 < d) (hv : 0 < v) (hq : 0 < q) (hg1 : 0 < g1) :
    deriv (fun v ↦ log (cc * d / (s * a * b) * exp (b * d / (g1 * v + q)))) v = (-b) * g1 * d / (g1 * v + q) ^ 2 := by
  have hder : HasDerivAt (fun v ↦ log (cc * d / (s * a * b) * exp (b * d / (g1 * v + q)))) _ v :=
    (((hasDerivAt_const _ (b * d)).fun_div (((hasDerivAt_id' _).const_mul g1).add_const q) (by positivity)).exp.const_mul (cc * d / (s * a * b))).log (by positivity)
  rw [hder.deriv]
  field_simp
  ring

end DrainDisturbInANorFlash
